import Mathlib

/-!
# Coupled growth of Cu₃Sn and Cu₆Sn₅ layers and their integrated diffusion coefficients

Layers of Cu₃Sn (1) and Cu₆Sn₅ (2) grow isothermally between pure Cu and solid Sn. Assumed are equal, constant atomic volumes, no voids, no flux in the metals, local equilibrium at interfaces and narrow homogeneity ranges.

n1, n2 are the layers' Sn atomic fractions, X1, X2 their thicknesses, f1, f2 their growth rates, and d1, d2 their integrated diffusion coefficients (interdiffusion coefficient integrated over the homogeneity range). v0, v1, v2 are the velocities of the Cu/Cu₃Sn, Cu₃Sn/Cu₆Sn₅ and Cu₆Sn₅/Sn interfaces relative to the metals, positive towards Sn; their expressions, from Sn conservation, are hypotheses. Abbreviations are sa = n2/n1, sb = (1−n1)/(1−n2), sB = n1·(1−n2).

In parabolic growth the thicknesses at time tt are G1·√tt and G2·√tt. W1 = (sB/2)·G1·(sb·G1+G2) and W2 = (sB/2)·G2·(G1+sa·G2) are the integrated coefficients inferred from the growth constants G1, G2.
-/

open Real

namespace CoupledGrowthOfCuSnAnd

/-- The growth rates of the two layers, weighted by their Sn fractions, add up to the velocity v2 at which the Sn metal recedes. -/
theorem tin_stored_in_layers_equals_tin_consumed (n1 n2 X1 X2 d1 d2 v0 v1 f1 v2 f2 : ℝ) (hn1 : 0 < n1) (hn2 : 0 < n2) (hX1 : 0 < X1)
    (hX2 : 0 < X2) (hd1 : 0 < d1) (hd2 : 0 < d2) (hne : n2 - n1 ≠ 0) (hne1 : 1 - n2 ≠ 0)
    (ev0 : v0 = (-(d1 / X1)) / n1) (ev1 : v1 = (d1 / X1 - d2 / X2) / (n2 - n1))
    (ef1 : f1 = v1 - v0) (ev2 : v2 = d2 / X2 / (1 - n2)) (ef2 : f2 = v2 - v1) :
    n1 * f1 + n2 * f2 = v2 := by
  subst ef2 ev2 ef1 ev1 ev0
  field_simp
  ring

/-- The interface velocities give the Cu₃Sn layer the growth rate (sa·d1/X1 − d2/X2)/(n2 − n1). -/
theorem layer1_growth_rate_from_interface_velocities (n1 n2 X1 X2 d1 d2 v0 v1 f1 sa : ℝ) (hn1 : 0 < n1) (hn2 : 0 < n2) (hX1 : 0 < X1)
    (hX2 : 0 < X2) (hd1 : 0 < d1) (hd2 : 0 < d2) (hne : n2 - n1 ≠ 0)
    (ev0 : v0 = (-(d1 / X1)) / n1) (ev1 : v1 = (d1 / X1 - d2 / X2) / (n2 - n1))
    (ef1 : f1 = v1 - v0) (esa : sa = n2 / n1) :
    f1 = (sa * d1 / X1 - d2 / X2) / (n2 - n1) := by
  subst esa ef1 ev1 ev0
  field_simp
  ring

/-- The interface velocities give the Cu₆Sn₅ layer the growth rate (sb·d2/X2 − d1/X1)/(n2 − n1). -/
theorem layer2_growth_rate_from_interface_velocities (n1 n2 X1 X2 d1 d2 v1 v2 f2 sb : ℝ) (hn1 : 0 < n1) (hn2 : 0 < n2) (hX1 : 0 < X1)
    (hX2 : 0 < X2) (hd1 : 0 < d1) (hd2 : 0 < d2) (hne : n2 - n1 ≠ 0) (hne1 : 1 - n2 ≠ 0)
    (ev1 : v1 = (d1 / X1 - d2 / X2) / (n2 - n1)) (ev2 : v2 = d2 / X2 / (1 - n2))
    (ef2 : f2 = v2 - v1) (esb : sb = (1 - n1) / (1 - n2)) :
    f2 = (sb * d2 / X2 - d1 / X1) / (n2 - n1) := by
  subst esb ef2 ev2 ev1
  field_simp
  ring

/-- The composition factor (n2 − n1)/(sa·sb − 1) equals sB = n1·(1 − n2). -/
theorem composition_prefactor_closed_form (n1 n2 sB sa sb : ℝ) (hn1 : 0 < n1) (hn2 : 0 < n2) (hne : 1 - n2 ≠ 0)
    (hne1 : sa * sb - 1 ≠ 0) (esB : sB = n1 * (1 - n2)) (esa : sa = n2 / n1)
    (esb : sb = (1 - n1) / (1 - n2)) :
    (n2 - n1) / (sa * sb - 1) = sB := by
  subst esb esa esB
  grind

/-- The ratio d1/X1, the magnitude of the Sn flux through Cu₃Sn times the atomic volume, equals the combination sB·(sb·f1 + f2) of the two growth rates. -/
theorem layer1_flux_from_growth_rates (n1 n2 X1 X2 d1 d2 v0 v1 f1 v2 f2 sB sb : ℝ) (hn1 : 0 < n1) (hn2 : 0 < n2) (hX1 : 0 < X1)
    (hX2 : 0 < X2) (hd1 : 0 < d1) (hd2 : 0 < d2) (hne : n2 - n1 ≠ 0) (hne1 : 1 - n2 ≠ 0)
    (ev0 : v0 = (-(d1 / X1)) / n1) (ev1 : v1 = (d1 / X1 - d2 / X2) / (n2 - n1))
    (ef1 : f1 = v1 - v0) (ev2 : v2 = d2 / X2 / (1 - n2)) (ef2 : f2 = v2 - v1)
    (esB : sB = n1 * (1 - n2)) (esb : sb = (1 - n1) / (1 - n2)) :
    sB * (sb * f1 + f2) = d1 / X1 := by
  subst esb esB ef2 ev2 ef1 ev1 ev0
  field_simp
  ring

/-- The ratio d2/X2, the magnitude of the Sn flux through Cu₆Sn₅ times the atomic volume, equals the combination sB·(f1 + sa·f2) of the two growth rates. -/
theorem layer2_flux_from_growth_rates (n1 n2 X1 X2 d1 d2 v0 v1 f1 v2 f2 sB sa : ℝ) (hn1 : 0 < n1) (hn2 : 0 < n2) (hX1 : 0 < X1)
    (hX2 : 0 < X2) (hd1 : 0 < d1) (hd2 : 0 < d2) (hne : n2 - n1 ≠ 0) (hne1 : 1 - n2 ≠ 0)
    (ev0 : v0 = (-(d1 / X1)) / n1) (ev1 : v1 = (d1 / X1 - d2 / X2) / (n2 - n1))
    (ef1 : f1 = v1 - v0) (ev2 : v2 = d2 / X2 / (1 - n2)) (ef2 : f2 = v2 - v1)
    (esB : sB = n1 * (1 - n2)) (esa : sa = n2 / n1) :
    sB * (f1 + sa * f2) = d2 / X2 := by
  subst esa esB ef2 ev2 ef1 ev1 ev0
  field_simp
  ring

/-- At every positive time, the thicknesses G1·√tt and G2·√tt satisfy the growth equation of the Cu₃Sn layer with W1 and W2 as the integrated diffusion coefficients. -/
theorem parabolic_thicknesses_satisfy_layer1_growth_equation (n1 n2 G1 G2 tt sB sb W1 sa W2 : ℝ) (hn1 : 0 < n1) (hn2 : 0 < n2) (hG1 : 0 < G1)
    (hG2 : 0 < G2) (htt : 0 < tt) (hne : 1 - n2 ≠ 0) (hne1 : n2 - n1 ≠ 0)
    (esB : sB = n1 * (1 - n2)) (esb : sb = (1 - n1) / (1 - n2))
    (eW1 : W1 = sB / 2 * G1 * (sb * G1 + G2)) (esa : sa = n2 / n1)
    (eW2 : W2 = sB / 2 * G2 * (G1 + sa * G2)) :
    deriv (fun tt ↦ G1 * √tt) tt = (sa * W1 / (G1 * √tt) - W2 / (G2 * √tt)) / (n2 - n1) := by
  subst eW2 esa eW1 esb esB
  have hder : HasDerivAt (fun tt ↦ G1 * √tt) _ tt :=
    ((hasDerivAt_id' _).sqrt (by positivity)).const_mul G1
  rw [hder.deriv]
  field_simp
  ring

/-- At every positive time, the thicknesses G1·√tt and G2·√tt satisfy the growth equation of the Cu₆Sn₅ layer with W1 and W2 as the integrated diffusion coefficients. -/
theorem parabolic_thicknesses_satisfy_layer2_growth_equation (n1 n2 G1 G2 tt sB sb W1 sa W2 : ℝ) (hn1 : 0 < n1) (hn2 : 0 < n2) (hG1 : 0 < G1)
    (hG2 : 0 < G2) (htt : 0 < tt) (hne : 1 - n2 ≠ 0) (hne1 : n2 - n1 ≠ 0)
    (esB : sB = n1 * (1 - n2)) (esb : sb = (1 - n1) / (1 - n2))
    (eW1 : W1 = sB / 2 * G1 * (sb * G1 + G2)) (esa : sa = n2 / n1)
    (eW2 : W2 = sB / 2 * G2 * (G1 + sa * G2)) :
    deriv (fun tt ↦ G2 * √tt) tt = (sb * W2 / (G2 * √tt) - W1 / (G1 * √tt)) / (n2 - n1) := by
  subst eW2 esa eW1 esb esB
  have hder : HasDerivAt (fun tt ↦ G2 * √tt) _ tt :=
    ((hasDerivAt_id' _).sqrt (by positivity)).const_mul G2
  rw [hder.deriv]
  field_simp
  ring

/-- At fixed G1, the logarithmic derivative (G2/W1)·∂W1/∂G2 of the inferred Cu₃Sn coefficient equals 1/(sb·r + 1), where r = G1/G2 is the thickness ratio. -/
theorem log_sensitivity_of_coefficient1_to_growth_constant2 (n1 n2 G1 G2 sB sb W1 : ℝ) (hn1 : 0 < n1) (hn2 : 0 < n2) (hG1 : 0 < G1) (hG2 : 0 < G2)
    (hne : 1 - n2 ≠ 0) (hne1 : W1 ≠ 0) (hne2 : sb * G1 / G2 + 1 ≠ 0)
    (esB : sB = n1 * (1 - n2)) (esb : sb = (1 - n1) / (1 - n2))
    (eW1 : W1 = sB / 2 * G1 * (sb * G1 + G2)) :
    G2 * deriv (fun G2 ↦ n1 * (1 - n2) / 2 * G1 * ((1 - n1) / (1 - n2) * G1 + G2)) G2 / W1 = 1 / (sb * G1 / G2 + 1) := by
  subst eW1 esb esB
  have hder : HasDerivAt (fun G2 ↦ n1 * (1 - n2) / 2 * G1 * ((1 - n1) / (1 - n2) * G1 + G2)) _ G2 :=
    ((hasDerivAt_id' _).const_add ((1 - n1) / (1 - n2) * G1)).const_mul (n1 * (1 - n2) / 2 * G1)
  rw [hder.deriv]
  field_simp

/-- At fixed G2, the logarithmic derivative (G1/W2)·∂W2/∂G1 of the inferred Cu₆Sn₅ coefficient equals r/(r + sa), where r = G1/G2. -/
theorem log_sensitivity_of_coefficient2_to_growth_constant1 (n1 n2 G1 G2 sB sa W2 : ℝ) (hn1 : 0 < n1) (hn2 : 0 < n2) (hG1 : 0 < G1) (hG2 : 0 < G2)
    (hne : W2 ≠ 0) (esB : sB = n1 * (1 - n2)) (esa : sa = n2 / n1)
    (eW2 : W2 = sB / 2 * G2 * (G1 + sa * G2)) :
    G1 * deriv (fun G1 ↦ n1 * (1 - n2) / 2 * G2 * (G1 + n2 / n1 * G2)) G1 / W2 = G1 / G2 / (G1 / G2 + sa) := by
  subst eW2 esa esB
  have hder : HasDerivAt (fun G1 ↦ n1 * (1 - n2) / 2 * G2 * (G1 + n2 / n1 * G2)) _ G1 :=
    ((hasDerivAt_id' _).add_const (n2 / n1 * G2)).const_mul (n1 * (1 - n2) / 2 * G2)
  rw [hder.deriv]
  grind

/-- At fixed G1, the logarithmic derivative (G2/W2)·∂W2/∂G2 of the inferred Cu₆Sn₅ coefficient equals 2 − r/(r + sa), where r = G1/G2. -/
theorem log_sensitivity_of_coefficient2_to_growth_constant2 (n1 n2 G1 G2 sB sa W2 : ℝ) (hn1 : 0 < n1) (hn2 : 0 < n2) (hG1 : 0 < G1) (hG2 : 0 < G2)
    (hne : W2 ≠ 0) (esB : sB = n1 * (1 - n2)) (esa : sa = n2 / n1)
    (eW2 : W2 = sB / 2 * G2 * (G1 + sa * G2)) :
    G2 * deriv (fun G2 ↦ n1 * (1 - n2) / 2 * G2 * (G1 + n2 / n1 * G2)) G2 / W2 = 2 - G1 / G2 / (G1 / G2 + sa) := by
  subst eW2 esa esB
  have hder : HasDerivAt (fun G2 ↦ n1 * (1 - n2) / 2 * G2 * (G1 + n2 / n1 * G2)) _ G2 :=
    ((hasDerivAt_id' _).const_mul (n1 * (1 - n2) / 2)).fun_mul (((hasDerivAt_id' _).const_mul (n2 / n1)).const_add G1)
  rw [hder.deriv]
  grind

end CoupledGrowthOfCuSnAnd
